import Mathlib

/-!
# Free energy of a ferroelectric–dielectric superlattice

A superlattice of identical periods lies between two metal plates at equal potential. Each period has a ferroelectric layer of thickness lf and a dielectric layer of thickness ld. The layers are uniform and contain no free charge, also at their interfaces, and all ferroelectric layers have the same polarisation P > 0, normal to the layers.

The field-free ferroelectric has the free energy per volume −A·P²/2 + Bq·P⁴/4. e0 is the vacuum permittivity, ed the relative permittivity of the dielectric, and eb the background relative permittivity of the ferroelectric, without the response of P. Dd is the variable electric displacement common to all layers, Ds = P/(1 + ld·eb/(lf·ed)) a particular value of it, and kap = ld/(e0·(ed·lf + eb·ld)).

In the identity for two parabolas, x is the variable, p and q are the positions of their minima, and a and b their curvatures.
-/

open Real

namespace FreeEnergyOfAFerroelectricDielectric

/-- The sum of two parabolas in x with curvatures a and b is a single parabola with curvature a + b, centred at the weighted mean of p and q, plus a term independent of x. -/
theorem sum_of_two_parabolas_complete_square (x p q a b : ℝ) (hx : 0 < x) (hp : 0 < p) (hq : 0 < q) (ha : 0 < a) (hb : 0 < b) :
    a * (x - p) ^ 2 / 2 + b * (x - q) ^ 2 / 2 = (a + b) / 2 * (x - (a * p + b * q) / (a + b)) ^ 2 + a * b / (a + b) * (p - q) ^ 2 / 2 := by
  field_simp
  ring

/-- At fixed polarisation P, the derivative of the free energy per area of one period with respect to the displacement Dd is zero at Dd = Ds. -/
theorem period_energy_stationary_in_displacement (lf ld eb ed e0 A Bq P Ds : ℝ) (hlf : 0 < lf) (hld : 0 < ld) (heb : 0 < eb)
    (hed : 0 < ed) (he0 : 0 < e0) (hA : 0 < A) (hBq : 0 < Bq) (hP : 0 < P)
    (eDs : Ds = P / (1 + ld * eb / (lf * ed))) :
    deriv (fun Dd ↦ lf * ((-A) * P ^ 2 / 2 + Bq * P ^ 4 / 4 + (Dd - P) ^ 2 / (2 * e0 * eb)) + ld * Dd ^ 2 / (2 * e0 * ed)) Ds = 0 := by
  subst eDs
  have hder : HasDerivAt (fun Dd ↦ lf * ((-A) * P ^ 2 / 2 + Bq * P ^ 4 / 4 + (Dd - P) ^ 2 / (2 * e0 * eb)) + ld * Dd ^ 2 / (2 * e0 * ed)) _ (P / (1 + ld * eb / (lf * ed))) :=
    ((((((hasDerivAt_id' _).sub_const P).fun_pow 2).div_const (2 * e0 * eb)).const_add ((-A) * P ^ 2 / 2 + Bq * P ^ 4 / 4)).const_mul lf).fun_add ((((hasDerivAt_id' _).fun_pow 2).const_mul ld).div_const (2 * e0 * ed))
  rw [hder.deriv]
  field_simp
  ring

end FreeEnergyOfAFerroelectricDielectric
